import Mathlib

/-!
# Bethe's self-energy of hydrogen S levels with a finite photon cutoff

A nonrelativistic spinless electron of mass mel, bound in an nS state (n = nn) to a point nucleus of charge Ze, couples to photons in the dipole approximation, to second order in e (ħ = c = 1). Photon energies k are cut off sharply at Kc. Bethe's formula assumes Kc far exceeds an intermediate state's excitation energy Dl. Here al is the fine-structure constant α, Za is Zα, and q is a free or asymptotic electron momentum. Intermediate states j carry weights |⟨j|p|nS⟩|²·Dl/(2π·Za·|ψ(0)|²), with |ψ(0)|² = (mel·Za)³/(π·nn³).

In the 4S dipole theorem, u is Dl in units of mel·Za²/2, and lengths are in units of 1/(mel·Za). G(b) is the Laplace transform of r² times the intermediate P radial function; primes denote b-derivatives at b = 1/4. In the last theorem, u is instead q/√(2·mel·Kc).
-/

open Real

namespace BetheSSelfEnergyOfHydrogen

/-- The derivative of the kinetic energy q²/(2·mel) with respect to the mass, multiplied by the mass increment 4·al·Kc/(3π), equals the free-electron shift −2·al·Kc·q²/(3π·mel²). -/
theorem free_electron_shift_from_mass_increment (Kc q mel al : ℝ) (hKc : 0 < Kc) (hq : 0 < q) (hmel : 0 < mel) (hal : 0 < al) :
    deriv (fun mel ↦ q ^ 2 / (2 * mel)) mel * 4 * al * Kc / (3 * π) = (-2) * al * Kc * q ^ 2 / (3 * π * mel ^ 2) := by
  have hder : HasDerivAt (fun mel ↦ q ^ 2 / (2 * mel)) _ mel :=
    (hasDerivAt_const _ (q ^ 2)).fun_div ((hasDerivAt_id' _).const_mul 2) (by positivity)
  rw [hder.deriv]
  ring

/-- For positive photon energy k and positive excitation energy Dl, subtracting the free-electron value 1 from the photon integrand k/(k + Dl) leaves −Dl/(k + Dl). -/
theorem photon_integrand_after_free_electron_subtraction (k Dl : ℝ) (hk : 0 < k) (hDl : 0 < Dl) :
    k / (k + Dl) - 1 = (-Dl) / (k + Dl) := by
  field_simp
  ring

/-- The coefficient 2·al/(3π·mel²) of the level shift, multiplied by the sum-rule value 2π·Za·|ψ(0)|² with |ψ(0)|² written out, equals Bethe's prefactor (4·al/(3π))·Za⁴·mel/nn³. -/
theorem self_energy_prefactor_for_s_states (mel Za al nn : ℝ) (hmel : 0 < mel) (hZa : 0 < Za) (hal : 0 < al) (hnn : 0 < nn) :
    2 * al / (3 * π * mel ^ 2) * 2 * π * Za * (mel * Za) ^ 3 / (π * nn ^ 3) = 4 * al / (3 * π) * Za ^ 4 * mel / nn ^ 3 := by
  field_simp
  ring

/-- The squared Fourier magnitude (4π·Za)²/q² of the Coulomb potential's gradient, divided by the kinetic energy q²/(2·mel) and by 2π·Za and multiplied by the density of states 4πq²/(2π)³, equals 8·mel·Za/(πq²). This expression is the weight per unit momentum in the high-momentum plane-wave approximation, with |ψ(0)|² already cancelled. -/
theorem plane_wave_weight_is_inverse_square_in_momentum (q mel Za : ℝ) (hq : 0 < q) (hmel : 0 < mel) (hZa : 0 < Za) :
    (4 * π * Za) ^ 2 / q ^ 2 / (q ^ 2 / (2 * mel)) / (2 * π * Za) * 4 * π * q ^ 2 / (2 * π) ^ 3 = 8 * mel * Za / (π * q ^ 2) := by
  field_simp
  ring

/-- With the values 1/u, 1/(2u²) − 4/u, −10/u² and 72/u² − 4/u³ inserted for G′/G, G″/G, G‴/G and G⁗/G, the combination −(G′ + 3G″/4 + G‴/8 + G⁗/192)/(4G) equals (96u² + 24u + 1)/(192u³) for u > 0. This combination is the radial dipole integral between 4S and a P state, divided by G. -/
theorem dipole_4s_terms_combine_to_quadratic_over_cube (u : ℝ) (hu : 0 < u) :
    (-(1 / u + 3 / 4 * (1 / (2 * u ^ 2) - 4 / u) - 10 / (8 * u ^ 2) + (72 / u ^ 2 - 4 / u ^ 3) / 192)) / 4 = (96 * u ^ 2 + 24 * u + 1) / (192 * u ^ 3) := by
  field_simp
  ring

/-- For u > 0, the function f(u) = (2·arctan u − ln(1 + u²)/u)/π has the derivative ln(1 + u²)/(πu²) with respect to u. Here f(u) is the expression for the fraction of the leading large-cutoff correction to Bethe's formula that comes from scaled momenta below u. -/
theorem derivative_of_correction_fraction_in_scaled_momentum (u : ℝ) (hu : 0 < u) :
    deriv (fun u ↦ (2 * arctan u - log (1 + u ^ 2) / u) / π) u = log (1 + u ^ 2) / (π * u ^ 2) := by
  have hder : HasDerivAt (fun u ↦ (2 * arctan u - log (1 + u ^ 2) / u) / π) _ u :=
    (((hasDerivAt_id' _).arctan.const_mul 2).fun_sub (((((hasDerivAt_id' _).fun_pow 2).const_add 1).log (by positivity)).fun_div (hasDerivAt_id' _) (by positivity))).div_const π
  rw [hder.deriv]
  field_simp
  ring

end BetheSSelfEnergyOfHydrogen
